import Mathlib

/-!
# Shadowing and re-emission in a spherical-cap pit

A pit in a flat, growing film is a spherical cap with mouth radius aa and depth HH, on a sphere of radius Rs = (aa² + HH²)/(2·HH). Molecules arrive uniformly and isotropically, fly without collisions, and stick with probability ss at each impact; otherwise they are re-emitted with the cosine law, without surface diffusion. The wall occupies the fraction f = HH/(2·Rs) of the sphere, and a re-emitted molecule escapes with probability 1 − f. Under these premises the ratio of deposition per unit area on the wall to that on the flat is η = 1/(1 + ss·HH²/aa²), and the pit captures an entering molecule with probability P = ss·(aa² + HH²)/(aa² + ss·HH²). The theorems take these expressions as given and prove algebraic identities between them, with all variables positive.
-/

open Real

namespace ShadowingAndReEmissionInA

/-- The radius Rs = (aa² + HH²)/(2·HH) satisfies aa² + (Rs − HH)² = Rs², the condition for the rim of the pit to lie on the sphere. -/
theorem cap_radius_satisfies_pythagoras (aa HH : ℝ) (haa : 0 < aa) (hHH : 0 < HH) :
    aa ^ 2 + ((aa ^ 2 + HH ^ 2) / (2 * HH) - HH) ^ 2 = ((aa ^ 2 + HH ^ 2) / (2 * HH)) ^ 2 := by
  field_simp
  ring

/-- With Rs = (aa² + HH²)/(2·HH), the wall area 2π·Rs·HH equals π·(aa² + HH²). -/
theorem wall_area_from_mouth_radius_and_depth (aa HH : ℝ) (haa : 0 < aa) (hHH : 0 < HH) :
    2 * π * ((aa ^ 2 + HH ^ 2) / (2 * HH)) * HH = π * (aa ^ 2 + HH ^ 2) := by
  field_simp

/-- With Rs = (aa² + HH²)/(2·HH), the wall's fraction of the sphere, f = HH/(2·Rs), equals HH²/(aa² + HH²). -/
theorem wall_fraction_from_mouth_radius_and_depth (aa HH : ℝ) (haa : 0 < aa) (hHH : 0 < HH) :
    HH / (2 * ((aa ^ 2 + HH ^ 2) / (2 * HH))) = HH ^ 2 / (aa ^ 2 + HH ^ 2) := by
  field_simp

/-- The wall area times η times the probability ss + (1 − ss)·(1 − f) that an impact ends in sticking or escape equals the mouth area π·aa², where 1 − f = aa²/(aa² + HH²). This is the particle balance of the pit per unit flux on the flat. -/
theorem incorporation_plus_escape_equals_entry (aa HH ss : ℝ) (haa : 0 < aa) (hHH : 0 < HH) (hss : 0 < ss) :
    π * (aa ^ 2 + HH ^ 2) * (ss + (1 - ss) * aa ^ 2 / (aa ^ 2 + HH ^ 2)) / (1 + ss * HH ^ 2 / aa ^ 2) = π * aa ^ 2 := by
  field_simp
  ring

/-- With f = HH/(2·Rs), the product 4·Rs²·f·(1 − f) equals HH·(2·Rs − HH), the expression for the squared mouth radius of the cap. -/
theorem wall_fraction_times_complement_gives_mouth_radius_squared (Rs HH : ℝ) (hRs : 0 < Rs) (hHH : 0 < HH) :
    4 * Rs ^ 2 * (HH / (2 * Rs)) * (1 - HH / (2 * Rs)) = HH * (2 * Rs - HH) := by
  field_simp
  ring

/-- The relative shortfall 1 − η of deposition on the wall compared with the flat equals the wall fraction f = HH²/(aa² + HH²) times the capture probability P. -/
theorem deposition_deficit_equals_wall_fraction_times_capture_probability (aa HH ss : ℝ) (haa : 0 < aa) (hHH : 0 < HH) (hss : 0 < ss) :
    1 - 1 / (1 + ss * HH ^ 2 / aa ^ 2) = HH ^ 2 / (aa ^ 2 + HH ^ 2) * ss * (aa ^ 2 + HH ^ 2) / (aa ^ 2 + ss * HH ^ 2) := by
  field_simp
  ring

end ShadowingAndReEmissionInA
